import Mathlib

/-!
# The ratio of TE to TM Goos–Hänchen shifts in total reflection

Light in a medium of refractive index na is totally reflected at a flat boundary with a medium of lower index nb, for example silicon against air. Both media are lossless, isotropic and non-magnetic. Ne = na·sin θ is the effective index for the angle of incidence θ; it equals nb at the critical angle and na at grazing incidence.

With vacuum wavenumber k₀, the transverse wavenumber is κ = k₀√(na² − Ne²) and the evanescent decay constant is γ = k₀√(Ne² − nb²). For a beam with a narrow angular spectrum, linearising the reflection phase gives the Goos–Hänchen shifts D_TE = 2 tan θ/γ and D_TM = D_TE/q, where q = (κ² + p²γ²)/(p(κ² + γ²)) and p = na²/nb². These formulas are taken as given. The theorems are algebraic identities for the ratio q = D_TE/D_TM, starting from its form with κ, γ and p inserted.
-/

open Real

namespace TheRatioOfTeToTm

/-- For positive indices with na ≠ nb, the shift ratio q = [nb⁴(na² − Ne²) + na⁴(Ne² − nb²)]/[na²nb²(na² − nb²)] equals Ne²/na² + Ne²/nb² − 1. -/
theorem shift_ratio_simplified_form (na Ne nb : ℝ) (hna : 0 < na) (hNe : 0 < Ne) (hnb : 0 < nb)
    (hne : na ^ 2 * nb ^ 2 * (na ^ 2 - nb ^ 2) ≠ 0) :
    (nb ^ 4 * (na ^ 2 - Ne ^ 2) + na ^ 4 * (Ne ^ 2 - nb ^ 2)) / (na ^ 2 * nb ^ 2 * (na ^ 2 - nb ^ 2)) = Ne ^ 2 / na ^ 2 + Ne ^ 2 / nb ^ 2 - 1 := by
  grind

/-- At the critical angle, where Ne = nb, the expression Ne²/na² + Ne²/nb² − 1 for q takes the value nb²/na². -/
theorem shift_ratio_at_critical_angle (na nb : ℝ) (hna : 0 < na) (hnb : 0 < nb) :
    nb ^ 2 / na ^ 2 + nb ^ 2 / nb ^ 2 - 1 = nb ^ 2 / na ^ 2 := by
  field_simp
  ring

/-- At grazing incidence, where Ne = na, the expression Ne²/na² + Ne²/nb² − 1 for q takes the value na²/nb². -/
theorem shift_ratio_at_grazing_incidence (na nb : ℝ) (hna : 0 < na) (hnb : 0 < nb) :
    na ^ 2 / na ^ 2 + na ^ 2 / nb ^ 2 - 1 = na ^ 2 / nb ^ 2 := by
  field_simp
  ring

end TheRatioOfTeToTm
